# On cooling, the second U-derivative at U = 0 of the two-electron Hubbard dimer's free energy tends to −1/(8t)

A finite-temperature perturbation calculation can be checked by lowering the temperature and comparing its second-order coefficient with the one from ground-state perturbation theory. The comparison relies on two operations giving the same answer in either order: differentiating with respect to the interaction, and taking the temperature to zero. For the Hubbard dimer with exactly two electrons, expanded about $U=0$, they do, and the common value is known in closed form.

## Six states of two electrons

The dimer has two sites, hopping amplitude $t>0$ and on-site repulsion $U$. With one electron of each spin there are four configurations, two doubly occupied and two singly occupied. Hopping couples the two kinds, and the energies are

$$0,\qquad U,\qquad \frac{U-g}{2},\qquad \frac{U+g}{2},\qquad g(U)=\sqrt{U^2+16t^2}.$$

Two parallel electrons cannot hop or share a site, which adds two states of zero energy. Since $g\ge|U|$, the lowest energy is $E_0=(U-g)/2$. At inverse temperature $b=1/(k_BT)$, the Boltzmann sum over the six states is

$$Z=3+e^{-bU}+2e^{-bU/2}\cosh(bg/2),\qquad F=-\frac{\log Z}{b}.$$

## What is proved

The main theorem, `freeEnergy_second_order_tendsto`, says that for every $t>0$ the second $U$-derivative of $F$ at $U=0$ tends, as $b\to\infty$, to the second $U$-derivative of $E_0$ at $U=0$, and that the latter equals $-1/(8t)$.

In Lean, `hamiltonian t U` is the $4\times4$ matrix for opposite spins, `level t U` lists its energies, and `gap`, `groundEnergy`, `partitionFunction` and `freeEnergy` are $g$, $E_0$, $Z$ and $F$. The nested `deriv` is the second derivative in $U$, and `atTop` expresses $b\to\infty$.

The matrix is taken as the model, not derived from fermion operators, and the parallel-spin states enter as the constant 2 in `partitionFunction`. The ensemble is canonical: the particle number is fixed at two and there is no chemical potential. The theorem concerns second order at $U=0$ only.

## The coefficient at finite temperature

A prime denotes $d/dU$. From $g'=U/g$,

$$Z'=-be^{-bU}+e^{-bU/2}\left[b\frac{U}{g}\sinh\frac{bg}{2}-b\cosh\frac{bg}{2}\right].$$

At $U=0$ we have $g=4t$, $g'=0$ and $(U/g)'=1/(4t)$. With $C=\cosh(2tb)$ and $S=\sinh(2tb)$,

$$Z=2(2+C),\qquad Z'=-b(1+C),\qquad Z''=b^2+\frac{b^2C}{2}+\frac{bS}{4t}.$$

The first derivative of the free energy is therefore

$$F'(0)=-\frac{Z'}{bZ}=\frac{1+C}{2(2+C)}.$$

For the second,

$$F''(0)=-\frac1b\left[\frac{Z''}{Z}-\left(\frac{Z'}{Z}\right)^2\right]
=-\left[\frac b4+\frac{S}{8t(2+C)}-\frac{b(1+C)^2}{4(2+C)^2}\right].$$

Since $(2+C)^2-(1+C)^2=3+2C$, this becomes

$$F''(0)=-\left[\frac{b(3+2C)}{4(2+C)^2}+\frac{S}{8t(2+C)}\right].$$

## The limit of zero temperature

For $x\ge0$, $\cosh x\ge e^x/2\ge x^2/4$. With $x=2tb$ this gives $C\ge t^2b^2$, so

$$0\le\frac{b}{2+C}\le\frac{1}{t^2b}\to0.$$

The first term of $F''(0)$ contains this factor:

$$\frac{b(3+2C)}{4(2+C)^2}=\frac14\,\frac{b}{2+C}\left(2-\frac1{2+C}\right)\to0.$$

In the second term, $S=C-e^{-2tb}$ gives

$$\frac{S}{2+C}=1-\frac{2+e^{-2tb}}{2+C}\to1.$$

Hence $F''(0)\to-1/(8t)$. On the ground-state side, $E_0'=(1-U/g)/2$, and differentiating once more at $U=0$ gives $E_0''(0)=-1/(8t)$ as well.

## A factor of two

It is easy to read $-1/(8t)$ as the coefficient of $U^2$ in the energy. It is the second derivative, and the Taylor term carries a further factor $1/2$:

$$E_0=-2t+\frac U2-\frac{U^2}{16t}+\cdots$$

A program that reports the second-order energy itself should be compared with $-U^2/(16t)$.

## The Lean file

```lean
import Mathlib

open Filter Topology

namespace HubbardDimerThermal

noncomputable section

/-- Hubbard dimer with one up and one down electron, in the basis of the two doubly occupied
configurations followed by the two singly occupied ones. -/
def hamiltonian (t U : ℝ) : Matrix (Fin 4) (Fin 4) ℝ :=
  !![U, 0, -t, -t; 0, U, -t, -t; -t, -t, 0, 0; -t, -t, 0, 0]

/-- The splitting `√(U² + 16 t²)` between the two levels mixed by hopping. -/
def gap (t U : ℝ) : ℝ := √(U ^ 2 + 16 * t ^ 2)

/-- The energy `(U - √(U² + 16 t²)) / 2`. -/
def groundEnergy (t U : ℝ) : ℝ := (U - gap t U) / 2

/-- The four energy levels of the dimer with one up and one down electron. -/
def level (t U : ℝ) : Fin 4 → ℝ := ![0, U, groundEnergy t U, (U + gap t U) / 2]

/-- Two-electron partition function at inverse temperature `b`: the two parallel-spin states
of zero energy, and the four levels with opposite spins. -/
def partitionFunction (t b U : ℝ) : ℝ := 2 + ∑ i, Real.exp (-(b * level t U i))

/-- The free energy `F = -log Z / b`. -/
def freeEnergy (t b U : ℝ) : ℝ := -Real.log (partitionFunction t b U) / b

/-- The expression for the derivative of the partition function with respect to `U`. -/
def partitionSlope (t b U : ℝ) : ℝ :=
  -b * Real.exp (-(b * U)) + Real.exp (-(b / 2 * U)) *
    (b * (U / gap t U) * Real.sinh (b / 2 * gap t U) - b * Real.cosh (b / 2 * gap t U))

/-- The characteristic determinant of the Hamiltonian factors over the four levels. -/
theorem det_hamiltonian (t U E : ℝ) :
    (E • (1 : Matrix (Fin 4) (Fin 4) ℝ) - hamiltonian t U).det = ∏ i, (E - level t U i) := by
  have hm : E • (1 : Matrix (Fin 4) (Fin 4) ℝ) - hamiltonian t U =
      !![E - U, 0, t, t; 0, E - U, t, t; t, t, E, 0; t, t, 0, E] := by
    ext i j
    fin_cases i <;> fin_cases j <;> simp [hamiltonian]
  have hdet : (E • (1 : Matrix (Fin 4) (Fin 4) ℝ) - hamiltonian t U).det =
      E * (E - U) * (E ^ 2 - U * E - 4 * t ^ 2) := by
    rw [hm]
    simp [Matrix.det_succ_row_zero, Fin.sum_univ_succ, Fin.succAbove]
    ring
  have hsq : gap t U ^ 2 = U ^ 2 + 16 * t ^ 2 := Real.sq_sqrt (by positivity)
  rw [hdet, Fin.prod_univ_four]
  change _ = (E - 0) * (E - U) * (E - (U - gap t U) / 2) * (E - (U + gap t U) / 2)
  linear_combination E * (E - U) / 4 * hsq

/-- No level with opposite spins lies below `groundEnergy`, and `groundEnergy` is not above the
zero energy of the parallel-spin states. -/
theorem groundEnergy_le (t U : ℝ) :
    groundEnergy t U ≤ 0 ∧ ∀ i, groundEnergy t U ≤ level t U i := by
  have h : |U| ≤ gap t U := Real.abs_le_sqrt (by nlinarith [sq_nonneg t])
  obtain ⟨h1, h2⟩ := abs_le.mp h
  have h0 : (U - gap t U) / 2 ≤ 0 := by linarith
  refine ⟨h0, fun i => ?_⟩
  fin_cases i
  · exact h0
  · change (U - gap t U) / 2 ≤ U
    linarith
  · exact le_refl (groundEnergy t U)
  · change (U - gap t U) / 2 ≤ (U + gap t U) / 2
    linarith

/-- Closed form of the two-electron partition function. -/
theorem partitionFunction_eq (t b U : ℝ) :
    partitionFunction t b U = 3 + Real.exp (-(b * U)) +
      2 * Real.exp (-(b / 2 * U)) * Real.cosh (b / 2 * gap t U) := by
  have hs : partitionFunction t b U = 2 + (Real.exp (-(b * 0)) + Real.exp (-(b * U)) +
      Real.exp (-(b * ((U - gap t U) / 2))) + Real.exp (-(b * ((U + gap t U) / 2)))) := by
    unfold partitionFunction
    rw [Fin.sum_univ_four]
    rfl
  have h1 : Real.exp (-(b * ((U - gap t U) / 2))) =
      Real.exp (-(b / 2 * U)) * Real.exp (b / 2 * gap t U) := by
    rw [← Real.exp_add]; congr 1; ring
  have h2 : Real.exp (-(b * ((U + gap t U) / 2))) =
      Real.exp (-(b / 2 * U)) * Real.exp (-(b / 2 * gap t U)) := by
    rw [← Real.exp_add]; congr 1; ring
  rw [hs, h1, h2, Real.cosh_eq, mul_zero, neg_zero, Real.exp_zero]
  ring

lemma partitionFunction_pos (t b U : ℝ) : 0 < partitionFunction t b U := by
  have h : 0 ≤ ∑ i, Real.exp (-(b * level t U i)) :=
    Finset.sum_nonneg fun i _ => (Real.exp_pos _).le
  unfold partitionFunction
  linarith

lemma gap_zero {t : ℝ} (ht : 0 < t) : gap t 0 = 4 * t := by
  unfold gap
  rw [show (0 : ℝ) ^ 2 + 16 * t ^ 2 = (4 * t) ^ 2 by ring]
  exact Real.sqrt_sq (by positivity)

lemma hasDerivAt_gap {t : ℝ} (ht : 0 < t) (U : ℝ) :
    HasDerivAt (gap t) (U / gap t U) U := by
  have hpos : 0 < U ^ 2 + 16 * t ^ 2 := by positivity
  have h2 : HasDerivAt (fun x : ℝ => x ^ 2) (2 * U) U := by simpa using hasDerivAt_pow 2 U
  have h3 := (h2.add_const (16 * t ^ 2)).sqrt hpos.ne'
  exact h3.congr_deriv (mul_div_mul_left _ _ two_ne_zero)

lemma hasDerivAt_ratio {t : ℝ} (ht : 0 < t) :
    HasDerivAt (fun x => x / gap t x) (1 / (4 * t)) 0 := by
  have hne : gap t 0 ≠ 0 := by rw [gap_zero ht]; positivity
  refine ((hasDerivAt_id' (0 : ℝ)).fun_div (hasDerivAt_gap ht 0) hne).congr_deriv ?_
  simp only [gap_zero ht, one_mul, zero_mul, sub_zero]
  field_simp

lemma hasDerivAt_boltzmann (c x : ℝ) :
    HasDerivAt (fun y => Real.exp (-(c * y))) (-c * Real.exp (-(c * x))) x :=
  (((hasDerivAt_id' x).const_mul c).fun_neg.exp).congr_deriv (by ring)

lemma hasDerivAt_partitionFunction {t : ℝ} (ht : 0 < t) (b U : ℝ) :
    HasDerivAt (partitionFunction t b) (partitionSlope t b U) U := by
  rw [funext (partitionFunction_eq t b)]
  have hC := ((hasDerivAt_gap ht U).const_mul (b / 2)).cosh
  have h := ((hasDerivAt_boltzmann b U).const_add 3).fun_add
    (((hasDerivAt_boltzmann (b / 2) U).const_mul 2).fun_mul hC)
  exact h.congr_deriv (by unfold partitionSlope; ring)

lemma hasDerivAt_partitionSlope {t : ℝ} (ht : 0 < t) (b : ℝ) :
    HasDerivAt (partitionSlope t b) (b ^ 2 + b ^ 2 / 2 * Real.cosh (2 * t * b) +
      b / (4 * t) * Real.sinh (2 * t * b)) 0 := by
  have hg := (hasDerivAt_gap ht 0).const_mul (b / 2)
  have h := ((hasDerivAt_boltzmann b 0).const_mul (-b)).fun_add
    ((hasDerivAt_boltzmann (b / 2) 0).fun_mul
      ((((hasDerivAt_ratio ht).const_mul b).fun_mul hg.sinh).fun_sub (hg.cosh.const_mul b)))
  refine h.congr_deriv ?_
  have hx : b / 2 * (4 * t) = 2 * t * b := by ring
  simp only [gap_zero ht, hx, mul_zero, zero_div, neg_zero, Real.exp_zero]
  ring

lemma values_at_zero {t : ℝ} (ht : 0 < t) (b : ℝ) :
    partitionFunction t b 0 = 2 * (2 + Real.cosh (2 * t * b)) ∧
      partitionSlope t b 0 = -b * (1 + Real.cosh (2 * t * b)) := by
  have hx : b / 2 * (4 * t) = 2 * t * b := by ring
  rw [partitionFunction_eq]
  unfold partitionSlope
  simp only [gap_zero ht, hx, mul_zero, zero_div, neg_zero, Real.exp_zero]
  constructor <;> ring

lemma hasDerivAt_freeEnergy {t : ℝ} (ht : 0 < t) (b U : ℝ) :
    HasDerivAt (freeEnergy t b) (-(partitionSlope t b U / partitionFunction t b U) / b) U :=
  ((hasDerivAt_partitionFunction ht b U).log (partitionFunction_pos t b U).ne').fun_neg.div_const b

/-- First-order coefficient of the free energy in `U` at inverse temperature `b`. -/
theorem freeEnergy_first_order {t b : ℝ} (ht : 0 < t) (hb : 0 < b) :
    HasDerivAt (freeEnergy t b)
      ((1 + Real.cosh (2 * t * b)) / (2 * (2 + Real.cosh (2 * t * b)))) 0 := by
  refine (hasDerivAt_freeEnergy ht b 0).congr_deriv ?_
  rw [(values_at_zero ht b).1, (values_at_zero ht b).2]
  have hC := Real.cosh_pos (2 * t * b)
  generalize Real.cosh (2 * t * b) = C at hC ⊢
  have hD : 2 + C ≠ 0 := by positivity
  field_simp

/-- Exact second `U`-derivative of the free energy at `U = 0` and inverse temperature `b`. -/
theorem freeEnergy_second_order {t b : ℝ} (ht : 0 < t) (hb : 0 < b) :
    HasDerivAt (deriv (freeEnergy t b))
      (-(b * (3 + 2 * Real.cosh (2 * t * b)) / (4 * (2 + Real.cosh (2 * t * b)) ^ 2) +
        Real.sinh (2 * t * b) / (8 * t * (2 + Real.cosh (2 * t * b))))) 0 := by
  rw [funext fun U => (hasDerivAt_freeEnergy ht b U).deriv]
  refine (((hasDerivAt_partitionSlope ht b).fun_div (hasDerivAt_partitionFunction ht b 0)
    (partitionFunction_pos t b 0).ne').fun_neg.div_const b).congr_deriv ?_
  rw [(values_at_zero ht b).1, (values_at_zero ht b).2]
  have hC := Real.cosh_pos (2 * t * b)
  generalize Real.cosh (2 * t * b) = C at hC ⊢
  generalize Real.sinh (2 * t * b) = S
  have hD : 2 + C ≠ 0 := by positivity
  field_simp
  ring

/-- The second `U`-derivative of the ground-state energy at `U = 0` is `-1/(8t)`. -/
theorem groundEnergy_second_order {t : ℝ} (ht : 0 < t) :
    HasDerivAt (deriv (groundEnergy t)) (-1 / (8 * t)) 0 := by
  have h1 (U : ℝ) : HasDerivAt (groundEnergy t) ((1 - U / gap t U) / 2) U :=
    ((hasDerivAt_id' U).fun_sub (hasDerivAt_gap ht U)).div_const 2
  rw [funext fun U => (h1 U).deriv]
  exact (((hasDerivAt_ratio ht).const_sub 1).div_const 2).congr_deriv (by ring)

lemma tendsto_thermal_weight {t : ℝ} (ht : 0 < t) :
    Tendsto (fun b : ℝ => b / (2 + Real.cosh (2 * t * b))) atTop (𝓝 0) := by
  have hlim : Tendsto (fun b : ℝ => (t ^ 2)⁻¹ * b⁻¹) atTop (𝓝 0) := by
    simpa using (tendsto_inv_atTop_zero (𝕜 := ℝ)).const_mul ((t ^ 2)⁻¹)
  refine squeeze_zero' ?_ ?_ hlim
  · filter_upwards [eventually_gt_atTop 0] with b hb
    have := Real.cosh_pos (2 * t * b)
    positivity
  · filter_upwards [eventually_gt_atTop 0] with b hb
    have hCpos := Real.cosh_pos (2 * t * b)
    have htb : 0 < t * b := mul_pos ht hb
    -- the hyperbolic cosine grows at least quadratically
    have hC : t ^ 2 * b ^ 2 ≤ 2 + Real.cosh (2 * t * b) := by
      have h1 := Real.quadratic_le_exp_of_nonneg (show 0 ≤ 2 * t * b by positivity)
      have h2 := Real.exp_pos (-(2 * t * b))
      rw [Real.cosh_eq]
      nlinarith
    rw [div_le_iff₀ (by positivity)]
    calc b = (t ^ 2)⁻¹ * b⁻¹ * (t ^ 2 * b ^ 2) := by field_simp
      _ ≤ (t ^ 2)⁻¹ * b⁻¹ * (2 + Real.cosh (2 * t * b)) := by gcongr

/-- As the temperature goes to zero, the second `U`-derivative of the free energy at `U = 0`
tends to that of the ground-state energy, whose value is `-1/(8t)`. -/
theorem freeEnergy_second_order_tendsto {t : ℝ} (ht : 0 < t) :
    Tendsto (fun b => deriv (deriv (freeEnergy t b)) 0) atTop
      (𝓝 (deriv (deriv (groundEnergy t)) 0)) ∧
    deriv (deriv (groundEnergy t)) 0 = -1 / (8 * t) := by
  refine ⟨?_, (groundEnergy_second_order ht).deriv⟩
  rw [(groundEnergy_second_order ht).deriv]
  have hw := tendsto_thermal_weight ht
  have hu := (tendsto_inv_atTop_zero (𝕜 := ℝ)).mul hw
  have he : Tendsto (fun b : ℝ => Real.exp (-(2 * t * b))) atTop (𝓝 0) :=
    Real.tendsto_exp_neg_atTop_nhds_zero.comp
      (tendsto_id.const_mul_atTop (show 0 < 2 * t by positivity))
  have key := (((hw.mul (hu.const_sub 2)).div_const 4).add
    ((((he.const_add 2).mul hu).const_sub 1).div_const (8 * t))).neg
  rw [show -(0 * (2 - 0 * 0) / 4 + (1 - (2 + 0) * (0 * 0)) / (8 * t)) = -1 / (8 * t) by
    ring] at key
  refine key.congr' ?_
  filter_upwards [eventually_gt_atTop 0] with b hb
  -- express the exact coefficient through quantities that vanish at zero temperature
  have hS : Real.sinh (2 * t * b) = Real.cosh (2 * t * b) - Real.exp (-(2 * t * b)) := by
    linarith [Real.cosh_sub_sinh (2 * t * b)]
  rw [(freeEnergy_second_order ht hb).deriv, hS]
  have hC := Real.cosh_pos (2 * t * b)
  generalize Real.cosh (2 * t * b) = C at hC ⊢
  generalize Real.exp (-(2 * t * b)) = e
  have hD : 2 + C ≠ 0 := by positivity
  field_simp
  ring

end

end HubbardDimerThermal
```

```lean
#print axioms HubbardDimerThermal.det_hamiltonian
-- 'HubbardDimerThermal.det_hamiltonian' depends on axioms: [propext, Classical.choice, Quot.sound]
#print axioms HubbardDimerThermal.groundEnergy_le
-- 'HubbardDimerThermal.groundEnergy_le' depends on axioms: [propext, Classical.choice, Quot.sound]
#print axioms HubbardDimerThermal.freeEnergy_first_order
-- 'HubbardDimerThermal.freeEnergy_first_order' depends on axioms: [propext, Classical.choice, Quot.sound]
#print axioms HubbardDimerThermal.freeEnergy_second_order_tendsto
-- 'HubbardDimerThermal.freeEnergy_second_order_tendsto' depends on axioms: [propext, Classical.choice, Quot.sound]
```

## From the matrix to the partition function

`det_hamiltonian` expands the characteristic determinant to $E(E-U)(E^2-UE-4t^2)$ and uses $g^2=U^2+16t^2$ to factor it over the four levels. This ties the list `level` to the matrix. `groundEnergy_le` confirms that $E_0$ lies at or below all the other energies, including the zero of the parallel-spin states. `partitionFunction_eq` combines the two exponentials containing $g$ into the hyperbolic cosine.

## Differentiating a derivative

The proof turns on the difference between `HasDerivAt` and `deriv`. `HasDerivAt f c x` states that $f$ is differentiable at $x$ with derivative $c$; `deriv f` is a function, set to zero wherever $f$ has no derivative. A second derivative at $U=0$ needs the first derivative around that point, not just its value there.

`hasDerivAt_freeEnergy` therefore gives $F'=-Z'/(bZ)$ for every $U$. In `freeEnergy_second_order`, the rewrite with `funext` replaces the whole function `deriv (freeEnergy t b)` by this formula, and the quotient rule then applies at zero. Because the result is again a `HasDerivAt` statement, the value is a true derivative. `groundEnergy_second_order` treats $E_0$ in the same way.

The derivative rules produce unsimplified expressions, which `congr_deriv` exchanges for the desired ones once the two are shown equal. Inserting `values_at_zero` and replacing the hyperbolic functions by plain letters leaves an identity of fractions, settled by `field_simp` and `ring`.

## Taking the limit

`tendsto_thermal_weight` is the squeeze argument for $b/(2+C)$. In the final theorem, `hw` is that limit, `hu` gives $1/(2+C)\to0$ and `he` gives $e^{-2tb}\to0$. `key` assembles them in the arrangement used above. `congr'` then transfers the limit to the second derivative of $F$, since the two expressions agree for all $b>0$.
